import Mathlib

/-!
# Modified Auger parameter: reference level and valence-hole terms

A core hole in a solid Auger-decays into two equivalent valence holes. Ec is the core-hole energy and Ev the two-hole energy, both counted from the ground state with removed electrons at a common reference level. The modified Auger parameter is 2·Ec − Ev. Raising the reference level by w adds w per hole.

Two environments are compared. In environments 1 and 2, the surroundings' ground-state potential adds P1 and P2 per hole, and extra-atomic relaxation lowers a one-hole energy by R1 and R2; both are assumed equal for core and valence holes. A one-hole energy is its intra-atomic part plus potential energy minus relaxation energy. The intra-atomic parts are A1 (core hole) and A2 (two-hole state), both assumed independent of environment, and Av1 and Av2 (one valence hole in environments 1 and 2). The holes' repulsion without extra-atomic screening is A2 − 2·Av1 and A2 − 2·Av2, respectively.
-/

open Real

namespace ModifiedAugerParameterReferenceLevelAnd

/-- Adding w to the core-hole energy and 2w to the two-hole energy leaves the modified Auger parameter unchanged. -/
theorem auger_parameter_independent_of_reference_level (Ec Ev w : ℝ) (hEc : 0 < Ec) (hEv : 0 < Ev) :
    2 * (Ec + w) - (Ev + 2 * w) = 2 * Ec - Ev := by
  ring

/-- From environment 1 to environment 2, the shift of the core-hole energy minus the shift of the one-valence-hole energy equals −(Av2 − Av1), the negative of the change in the valence hole's intra-atomic energy. -/
theorem core_minus_valence_shift_eq_neg_intra_atomic_valence_change (A1 P1 P2 Av1 Av2 R1 R2 : ℝ) (hA1 : 0 < A1) (hAv1 : 0 < Av1) (hAv2 : 0 < Av2)
    (hR1 : 0 < R1) (hR2 : 0 < R2) :
    A1 + P2 - R2 - (A1 + P1 - R1) - (Av2 + P2 - R2 - (Av1 + P1 - R1)) = -(Av2 - Av1) := by
  ring

/-- With A1 and A2 the same in both environments, twice the difference between the core-hole shift and the one-valence-hole shift equals the change in the two valence holes' repulsion without extra-atomic screening. -/
theorem twice_core_minus_valence_shift_eq_hole_repulsion_change (A1 A2 P1 P2 Av1 Av2 R1 R2 : ℝ) (hA1 : 0 < A1) (hA2 : 0 < A2) (hAv1 : 0 < Av1)
    (hAv2 : 0 < Av2) (hR1 : 0 < R1) (hR2 : 0 < R2) :
    2 * (A1 + P2 - R2 - (A1 + P1 - R1) - (Av2 + P2 - R2 - (Av1 + P1 - R1))) = A2 - 2 * Av2 - (A2 - 2 * Av1) := by
  ring

end ModifiedAugerParameterReferenceLevelAnd
